import Mathlib

/-!
# Onset temperature for the build-up of a physisorbed passivant

A gas flux Gs feeds a physisorbed passivant, such as C₄F₈ on SiO₂, in independent columns on Nn sites per area. Molecules beyond the first layer have binding energy es; ks and hs are Boltzmann's and Planck's constants. The film grows without bound below an onset temperature. The following formulas are taken as given.

Kinetics, with constant sticking probability ss, desorption attempt frequency ns and g = ln Gs, gives the onset Tc = es/(ks·ln(ns·Nn/(ss·exp g))).

In equilibrium with an ideal gas at temperature Ts, with th = ks·Ts, each film molecule (mass ms) moves classically: freely within area 1/Nn, and harmonically along the normal with frequency fs. Its partition function, without internal motions and binding energy, is qform. The saturation flux is fs·Nn·exp(−es/th), and the onset is Teq = es/(ks·ln(fs·Nn/Gs)). In a generalisation, the saturation flux has a prefactor proportional to Ts^gam.
-/

open Real

namespace OnsetTemperatureForTheBuildUp

/-- The derivative of the inverse kinetic onset temperature 1/Tc with respect to the logarithm g of the flux is the constant −ks/es. -/
theorem inverse_onset_temperature_slope_in_log_flux (Nn es ks ns ss g : ℝ) (hNn : 0 < Nn) (hes : 0 < es) (hks : 0 < ks) (hns : 0 < ns)
    (hss : 0 < ss) :
    deriv (fun g ↦ ks * log (ns * Nn / (ss * exp g)) / es) g = (-ks) / es := by
  have hder : HasDerivAt (fun g ↦ ks * log (ns * Nn / (ss * exp g)) / es) _ g :=
    ((((hasDerivAt_const _ (ns * Nn)).fun_div ((hasDerivAt_id' _).exp.const_mul ss) (by positivity)).log (by positivity)).const_mul ks).div_const es
  rw [hder.deriv]
  field_simp
  ring

/-- The derivative of the kinetic onset temperature Tc with respect to the logarithm g of the flux is ks·Tc²/es, provided the denominator of Tc is nonzero. -/
theorem onset_temperature_slope_in_log_flux (Nn es ks ns ss g : ℝ) (hNn : 0 < Nn) (hes : 0 < es) (hks : 0 < ks) (hns : 0 < ns)
    (hss : 0 < ss) (hne : ks * log (ns * Nn / (ss * exp g)) ≠ 0) :
    deriv (fun g ↦ es / (ks * log (ns * Nn / (ss * exp g)))) g = ks * (es / (ks * log (ns * Nn / (ss * exp g)))) ^ 2 / es := by
  have hder : HasDerivAt (fun g ↦ es / (ks * log (ns * Nn / (ss * exp g)))) _ g :=
    (hasDerivAt_const _ es).fun_div ((((hasDerivAt_const _ (ns * Nn)).fun_div ((hasDerivAt_id' _).exp.const_mul ss) (by positivity)).log (by positivity)).const_mul ks) hne
  rw [hder.deriv]
  field_simp
  ring

/-- For the partition function qform = 2π·ms·th²/(hs³·fs·Nn), the mean thermal energy of a film molecule, expressed as th²·(d qform/d th)/qform, equals 2·th. -/
theorem film_molecule_mean_thermal_energy (ms th hs fs Nn qform : ℝ) (hms : 0 < ms) (hth : 0 < th) (hhs : 0 < hs) (hfs : 0 < fs)
    (hNn : 0 < Nn) (eqform : qform = 2 * π * ms * th ^ 2 / (hs ^ 3 * fs * Nn)) :
    th ^ 2 * deriv (fun th ↦ 2 * π * ms * th ^ 2 / (hs ^ 3 * fs * Nn)) th / qform = 2 * th := by
  subst eqform
  have hder : HasDerivAt (fun th ↦ 2 * π * ms * th ^ 2 / (hs ^ 3 * fs * Nn)) _ th :=
    (((hasDerivAt_id' _).fun_pow 2).const_mul (2 * π * ms)).div_const (hs ^ 3 * fs * Nn)
  rw [hder.deriv]
  field_simp
  ring

/-- For the saturation pressure p = fs·Nn·exp(−es/th)·√(2π·ms·th), the Clausius–Clapeyron expression for the enthalpy of sublimation, th²·d(ln p)/d th, equals es + th/2. -/
theorem sublimation_enthalpy_from_saturation_pressure (ms th fs Nn es : ℝ) (hms : 0 < ms) (hth : 0 < th) (hfs : 0 < fs) (hNn : 0 < Nn)
    (hes : 0 < es) :
    th ^ 2 * deriv (fun th ↦ log (fs * Nn * exp ((-es) / th) * √(2 * π * ms * th))) th = es + th / 2 := by
  have hder : HasDerivAt (fun th ↦ log (fs * Nn * exp ((-es) / th) * √(2 * π * ms * th))) _ th :=
    ((((hasDerivAt_const _ (-es)).fun_div (hasDerivAt_id' _) (by positivity)).exp.const_mul (fs * Nn)).fun_mul (((hasDerivAt_id' _).const_mul (2 * π * ms)).sqrt (by positivity))).log (by positivity)
  rw [hder.deriv]
  field_simp
  rw [Real.sq_sqrt (by positivity)]
  ring

/-- Up to a constant, the logarithm of a saturation flux with prefactor proportional to Ts^gam is gam·ln Ts − es/(ks·Ts). Where its derivative with respect to Ts is nonzero, the reciprocal of that derivative is ks·Ts²/(es + gam·ks·Ts). -/
theorem onset_slope_with_power_law_prefactor (es ks Ts gam : ℝ) (hes : 0 < es) (hks : 0 < ks) (hTs : 0 < Ts)
    (hne : deriv (fun Ts ↦ gam * log Ts - es / (ks * Ts)) Ts ≠ 0)
    (hne1 : es + gam * ks * Ts ≠ 0) :
    1 / deriv (fun Ts ↦ gam * log Ts - es / (ks * Ts)) Ts = ks * Ts ^ 2 / (es + gam * ks * Ts) := by
  have hder : HasDerivAt (fun Ts ↦ gam * log Ts - es / (ks * Ts)) _ Ts :=
    (((hasDerivAt_id' _).log (by positivity)).const_mul gam).fun_sub ((hasDerivAt_const _ es).fun_div ((hasDerivAt_id' _).const_mul ks) (by positivity))
  rw [hder.deriv]
  field_simp
  ring

/-- The relative sensitivity of the equilibrium onset temperature to the flux, (Gs/Teq)·∂Teq/∂Gs, equals ks·Teq/es. -/
theorem onset_relative_sensitivity_to_flux (fs Nn Gs es ks Teq : ℝ) (hfs : 0 < fs) (hNn : 0 < Nn) (hGs : 0 < Gs) (hes : 0 < es)
    (hks : 0 < ks) (hne : ks * log (fs * Nn / Gs) ≠ 0) (hne1 : Teq ≠ 0)
    (eTeq : Teq = es / (ks * log (fs * Nn / Gs))) :
    Gs * deriv (fun Gs ↦ es / (ks * log (fs * Nn / Gs))) Gs / Teq = ks * Teq / es := by
  subst eTeq
  have hder : HasDerivAt (fun Gs ↦ es / (ks * log (fs * Nn / Gs))) _ Gs :=
    (hasDerivAt_const _ es).fun_div ((((hasDerivAt_const _ (fs * Nn)).fun_div (hasDerivAt_id' _) (by positivity)).log (by positivity)).const_mul ks) hne
  rw [hder.deriv]
  field_simp
  ring

/-- The relative sensitivity of the equilibrium onset temperature to the number of sites per area, (Nn/Teq)·∂Teq/∂Nn, equals −ks·Teq/es. -/
theorem onset_relative_sensitivity_to_site_density (fs Nn Gs es ks Teq : ℝ) (hfs : 0 < fs) (hNn : 0 < Nn) (hGs : 0 < Gs) (hes : 0 < es)
    (hks : 0 < ks) (hne : ks * log (fs * Nn / Gs) ≠ 0) (hne1 : Teq ≠ 0)
    (eTeq : Teq = es / (ks * log (fs * Nn / Gs))) :
    Nn * deriv (fun Nn ↦ es / (ks * log (fs * Nn / Gs))) Nn / Teq = (-ks) * Teq / es := by
  subst eTeq
  have hder : HasDerivAt (fun Nn ↦ es / (ks * log (fs * Nn / Gs))) _ Nn :=
    (hasDerivAt_const _ es).fun_div (((((hasDerivAt_id' _).const_mul fs).div_const Gs).log (by positivity)).const_mul ks) hne
  rw [hder.deriv]
  field_simp
  ring

/-- The relative sensitivity of the equilibrium onset temperature to the frequency of vibration along the normal, (fs/Teq)·∂Teq/∂fs, equals −ks·Teq/es. -/
theorem onset_relative_sensitivity_to_vibration_frequency (fs Nn Gs es ks Teq : ℝ) (hfs : 0 < fs) (hNn : 0 < Nn) (hGs : 0 < Gs) (hes : 0 < es)
    (hks : 0 < ks) (hne : ks * log (fs * Nn / Gs) ≠ 0) (hne1 : Teq ≠ 0)
    (eTeq : Teq = es / (ks * log (fs * Nn / Gs))) :
    fs * deriv (fun fs ↦ es / (ks * log (fs * Nn / Gs))) fs / Teq = (-ks) * Teq / es := by
  subst eTeq
  have hder : HasDerivAt (fun fs ↦ es / (ks * log (fs * Nn / Gs))) _ fs :=
    (hasDerivAt_const _ es).fun_div (((((hasDerivAt_id' _).mul_const Nn).div_const Gs).log (by positivity)).const_mul ks) hne
  rw [hder.deriv]
  field_simp
  ring

end OnsetTemperatureForTheBuildUp
